import Mathlib

/-!
# Sensitivities of a bandgap reference output to resistor ratio error and amplifier offset

In a bandgap reference, two ideal exponential transistors with emitter area ratio N carry equal currents. Their base-emitter voltages differ by V_T·ln N, where V_T is the thermal voltage. This difference plus the amplifier offset lies across one resistor, and a second resistor carries the same current. The output adds one base-emitter voltage to the voltage across the second resistor:

V_ref = vb + rr·(1 + dr)·(vt + vo).

Here vb is the base-emitter voltage, rr the nominal ratio of the second resistor to the first, and dr the relative error of that ratio. The symbol vt is the whole difference V_T·ln N, and vo is the amplifier offset, counted positive when it raises the voltage across the first resistor. The theorems differentiate V_ref with respect to dr or vo, with the other of the two set to zero.
-/

open Real

namespace SensitivitiesOfABandgapReferenceOutput

/-- At zero amplifier offset and for positive vb, rr, dr and vt, the derivative of the output voltage with respect to the relative resistor ratio error dr is rr·vt, the nominal resistor ratio times V_T·ln N. -/
theorem output_sensitivity_to_resistor_ratio_error (vb rr dr vt : ℝ) (hvb : 0 < vb) (hrr : 0 < rr) (hdr : 0 < dr) (hvt : 0 < vt) :
    deriv (fun dr ↦ vb + rr * (1 + dr) * (vt + 0)) dr = rr * vt := by
  have hder : HasDerivAt (fun dr ↦ vb + rr * (1 + dr) * (vt + 0)) _ dr :=
    ((((hasDerivAt_id' _).const_add 1).const_mul rr).mul_const (vt + 0)).const_add vb
  rw [hder.deriv]
  ring

/-- At zero resistor ratio error and for positive vb, rr, vt and vo, the derivative of the output voltage with respect to the amplifier offset vo is the nominal resistor ratio rr. -/
theorem output_sensitivity_to_amplifier_offset (vb rr vt vo : ℝ) (hvb : 0 < vb) (hrr : 0 < rr) (hvt : 0 < vt) (hvo : 0 < vo) :
    deriv (fun vo ↦ vb + rr * (1 + 0) * (vt + vo)) vo = rr := by
  have hder : HasDerivAt (fun vo ↦ vb + rr * (1 + 0) * (vt + vo)) _ vo :=
    (((hasDerivAt_id' _).const_add vt).const_mul (rr * (1 + 0))).const_add vb
  rw [hder.deriv]
  ring

end SensitivitiesOfABandgapReferenceOutput
